import Mathlib

/-!
# Three-body induction energy of a water molecule between two hydroxyl groups

A water molecule A, hydrogen-bonded to surface hydroxyl groups B and C, is modelled as a point with linear, isotropic polarisability a. The groups are fixed, non-polarisable point charges in vacuum. An induced dipole μ along a static field of magnitude fs has energy μ²/(2a) − μ·fs. The induction energy in a field F is E(F) = −a|F|²/2. The fields of B and C at A are (bx, by', bz) and (cx, cy, cz); (ux, uy, uz) is a uniform applied field. The three-body energy, the non-additive part of E, is proportional to a and to each charge. The symbol ss is a fractional reduction of both charges. A group whose charge lies at distance rb from A is made neutral by adding an opposite charge a distance dd farther out on the same ray.
-/

open Real

namespace ThreeBodyInductionEnergyOfA

/-- For the induced dipole μ = a·fs, the energy μ²/(2a) − μ·fs equals −a·fs²/2. -/
theorem energy_at_induced_dipole (a fs : ℝ) (ha : 0 < a) (hfs : 0 < fs) :
    (a * fs) ^ 2 / (2 * a) - a * fs * fs = (-a) * fs ^ 2 / 2 := by
  field_simp
  ring

/-- The induction energy in the combined field of B and C, minus the induction energies in each field alone, equals −a times the dot product of the two fields. -/
theorem three_body_energy_eq_neg_polarisability_mul_field_dot_product (a bx by' bz cx cy cz : ℝ) (ha : 0 < a) :
    (-a) / 2 * ((bx + cx) ^ 2 + (by' + cy) ^ 2 + (bz + cz) ^ 2) + a / 2 * (bx ^ 2 + by' ^ 2 + bz ^ 2) + a / 2 * (cx ^ 2 + cy ^ 2 + cz ^ 2) = (-a) * (bx * cx + by' * cy + bz * cz) := by
  ring

/-- The factor (1 + 2·ss)(1 − ss)², which multiplies the three-body energy when the polarisability is raised by the fraction 2·ss and both charges are lowered by the fraction ss, equals 1 − 3·ss² + 2·ss³. It has no term linear in ss. -/
theorem charge_polarisability_trade_factor_expansion (ss : ℝ) (hss : 0 < ss) :
    (1 + 2 * ss) * (1 - ss) ^ 2 = 1 - 3 * ss ^ 2 + 2 * ss ^ 3 := by
  ring

/-- The inverse-square field of a neutral group at A, divided by the field of its nearer charge alone, equals 1 − rb²/(rb + dd)². -/
theorem neutral_group_field_factor (rb dd : ℝ) (hrb : 0 < rb) (hdd : 0 < dd) :
    (1 / rb ^ 2 - 1 / (rb + dd) ^ 2) * rb ^ 2 = 1 - rb ^ 2 / (rb + dd) ^ 2 := by
  field_simp

/-- At fixed charge separation dd, the derivative of the neutral group's field factor 1 − rb²/(rb + dd)² with respect to the distance rb is −2·rb·dd/(rb + dd)³. -/
theorem neutral_group_field_factor_deriv_distance (rb dd : ℝ) (hrb : 0 < rb) (hdd : 0 < dd) :
    deriv (fun rb ↦ 1 - rb ^ 2 / (rb + dd) ^ 2) rb = (-2) * rb * dd / (rb + dd) ^ 3 := by
  have hder : HasDerivAt (fun rb ↦ 1 - rb ^ 2 / (rb + dd) ^ 2) _ rb :=
    (((hasDerivAt_id' _).fun_pow 2).fun_div (((hasDerivAt_id' _).add_const dd).fun_pow 2) (by positivity)).const_sub 1
  rw [hder.deriv]
  field_simp
  ring

/-- In a uniform applied field, the induction energy with both groups, minus that with each group alone, plus that with neither, equals −a times the dot product of the fields of B and C. This three-body energy does not depend on the applied field. -/
theorem three_body_energy_independent_of_uniform_field (a bx by' bz cx cy cz ux uy uz : ℝ) (ha : 0 < a) :
    (-a) / 2 * ((ux + bx + cx) ^ 2 + (uy + by' + cy) ^ 2 + (uz + bz + cz) ^ 2) + a / 2 * ((ux + bx) ^ 2 + (uy + by') ^ 2 + (uz + bz) ^ 2) + a / 2 * ((ux + cx) ^ 2 + (uy + cy) ^ 2 + (uz + cz) ^ 2) - a / 2 * (ux ^ 2 + uy ^ 2 + uz ^ 2) = (-a) * (bx * cx + by' * cy + bz * cz) := by
  ring

end ThreeBodyInductionEnergyOfA
